import Mathlib

/-!
# Population bias in fixed-population reconfiguration of random walkers

A lattice ground-state energy is estimated with Ms random walkers (in the theorems, a positive real number). In each cycle they move independently for imaginary time τ, collect weights from the local energy, and are replaced by Ms independent weighted draws. Let φ be a nonconstant eigenfunction of the jump generator, normalised with the squared trial function as weight, γ its decay rate and c its coefficient in the local energy. Then q = exp(−γτ) is its damping factor per cycle. K denotes the stationary correlation of φ between two different walkers just after reconfiguration, at zeroth order in the local-energy fluctuation. To first order, the mean of φ is −c/γ in the target distribution (trial function times ground state, normalised) and −(c/γ)(1−1/Ms)(1−qK) in the sampled distribution. Sampled minus target is (c/γ)F(q), which defines the bias factor F. The denominator Ms−(Ms−1)q² is assumed nonzero.
-/

open Real

namespace PopulationBiasInFixedPopulationReconfiguration

/-- The two-walker correlation K = 1/(Ms − (Ms − 1)q²) satisfies the stationarity equation 1/Ms + (1 − 1/Ms)q²K = K. -/
theorem pair_correlation_solves_stationarity_equation (q Ms : ℝ) (hq : 0 < q) (hMs : 0 < Ms) (hne : Ms - (Ms - 1) * q ^ 2 ≠ 0) :
    1 / Ms + (1 - 1 / Ms) * q ^ 2 / (Ms - (Ms - 1) * q ^ 2) = 1 / (Ms - (Ms - 1) * q ^ 2) := by
  field_simp
  ring

/-- With K = 1/(Ms − (Ms − 1)q²), the bias factor F(q) = 1 − (1 − 1/Ms)(1 − qK) equals [1 + (Ms − 1)q/(Ms − (Ms − 1)q²)]/Ms. -/
theorem bias_factor_closed_form (q Ms : ℝ) (hq : 0 < q) (hMs : 0 < Ms) (hne : Ms - (Ms - 1) * q ^ 2 ≠ 0) :
    1 - (1 - 1 / Ms) * (1 - q / (Ms - (Ms - 1) * q ^ 2)) = (1 + (Ms - 1) * q / (Ms - (Ms - 1) * q ^ 2)) / Ms := by
  field_simp
  ring

/-- At q = 1, which corresponds to a reconfiguration interval τ = 0, the closed form of the bias factor equals 1 for every population size Ms. -/
theorem bias_factor_eq_one_at_zero_interval (Ms : ℝ) (hMs : 0 < Ms) (hne : Ms - (Ms - 1) * 1 ^ 2 ≠ 0) :
    (1 + (Ms - 1) * 1 / (Ms - (Ms - 1) * 1 ^ 2)) / Ms = 1 := by
  field_simp
  ring

end PopulationBiasInFixedPopulationReconfiguration
